import Mathlib

/-!
# Charge balance and gain limit in the turn-off of a GTO thyristor

A gate turn-off thyristor is modelled as coupled npn and pnp transistors with constant gains an and ap. The fraction an of the steady cathode current reaches the central junction as electrons; the net hole current through this junction into the p-base is ap·ia. Here ia is the anode current and ig the hole current extracted at the gate. The limit of the turn-off gain ia/ig is bs = an/(an + ap − 1).

During storage, ia and ig are constant, and t is the time since the gate current was switched on. The saturation charge qs is the p-base hole charge beyond that needed at the edge of saturation; its lifetime is ts. After the cathode current has ended, qq is the p-base hole charge. The transit time tt is charge divided by collected electron current, and the recombination lifetime outside saturation is an·tt/(1 − an).
-/

open Real

namespace ChargeBalanceAndGainLimitIn

/-- The derivative of the turn-off gain limit with respect to the pnp gain ap, divided by the limit itself, is −1/(an + ap − 1). -/
theorem relative_sensitivity_of_gain_limit_to_pnp_gain (an ap bs : ℝ) (han : 0 < an) (hap : 0 < ap) (hne : an + ap - 1 ≠ 0) (hne1 : bs ≠ 0)
    (ebs : bs = an / (an + ap - 1)) :
    deriv (fun ap ↦ an / (an + ap - 1)) ap / bs = (-1) / (an + ap - 1) := by
  subst ebs
  have hder : HasDerivAt (fun ap ↦ an / (an + ap - 1)) _ ap :=
    (hasDerivAt_const _ an).fun_div (((hasDerivAt_id' _).const_add an).sub_const 1) hne
  rw [hder.deriv]
  field_simp
  ring

/-- The hole current entering through the central junction, less the gate current and the recombination of the charge needed at the edge of saturation, equals ia/bs − ig. -/
theorem hole_balance_at_saturation_edge_in_terms_of_gain_limit (an ap ia ig bs : ℝ) (han : 0 < an) (hap : 0 < ap) (hia : 0 < ia) (hig : 0 < ig)
    (hne : an + ap - 1 ≠ 0) (hne1 : bs ≠ 0) (ebs : bs = an / (an + ap - 1)) :
    ap * ia - ig - (1 - an) * (1 - ap) * ia / an = ia / bs - ig := by
  subst ebs
  field_simp
  ring

/-- The exponential expression for the saturation charge qs satisfies the storage-phase balance: its time derivative is ia/bs − ig − qs/ts. -/
theorem saturation_charge_satisfies_storage_equation (an ap ia ig ts t bs qs : ℝ) (han : 0 < an) (hap : 0 < ap) (hia : 0 < ia) (hig : 0 < ig)
    (hts : 0 < ts) (ht : 0 < t) (hne : an + ap - 1 ≠ 0) (hne1 : bs ≠ 0)
    (hne2 : an / (an + ap - 1) ≠ 0) (ebs : bs = an / (an + ap - 1))
    (eqs : qs = ts * (ia / bs - ig) + ts * ig * exp ((-t) / ts)) :
    deriv (fun t ↦ ts * (ia / (an / (an + ap - 1)) - ig) + ts * ig * exp ((-t) / ts)) t = ia / bs - ig - qs / ts := by
  subst eqs ebs
  have hder : HasDerivAt (fun t ↦ ts * (ia / (an / (an + ap - 1)) - ig) + ts * ig * exp ((-t) / ts)) _ t :=
    (((hasDerivAt_id' _).fun_neg.div_const ts).exp.const_mul (ts * ig)).const_add (ts * (ia / (an / (an + ap - 1)) - ig))
  rw [hder.deriv]
  field_simp
  ring

/-- At t = 0 the exponential expression for the saturation charge has the value ts·ia/bs. -/
theorem saturation_charge_at_time_zero (an ap ia ig ts bs : ℝ) (han : 0 < an) (hap : 0 < ap) (hia : 0 < ia) (hig : 0 < ig)
    (hts : 0 < ts) (hne : an + ap - 1 ≠ 0) (hne1 : an / (an + ap - 1) ≠ 0) (hne2 : bs ≠ 0)
    (ebs : bs = an / (an + ap - 1)) :
    ts * (ia / (an / (an + ap - 1)) - ig) + ts * ig * exp ((-0) / ts) = ts * ia / bs := by
  subst ebs
  simp
  ring

/-- When the gate carries the whole anode current qq/((1 − ap)·tt), net extraction and recombination together remove the p-base charge at the rate qq/(an·tt). -/
theorem net_hole_loss_rate_after_cathode_current_ends (an ap tt qq : ℝ) (han : 0 < an) (hap : 0 < ap) (htt : 0 < tt) (hqq : 0 < qq)
    (hne : (1 - ap) * tt ≠ 0) :
    (-(1 - ap)) * (qq / ((1 - ap) * tt)) - qq * (1 - an) / (an * tt) = (-qq) / (an * tt) := by
  grind

end ChargeBalanceAndGainLimitIn
